import Mathlib

/-!
# Coupling of the two half-reactions in electroless copper deposition

In an electroless copper bath, formaldehyde oxidation and copper reduction influence each other. The model surface has independent pairs of neighbouring sites in adsorption equilibrium, one site for a formaldehyde species, the other for a copper complex. Relative to an empty pair, the statistical weights are x (formaldehyde species alone), y (copper complex alone) and w·x·y (both). Here w = exp(ε/k_BT), and ε is the energy by which holding both lowers the pair's energy below the sum of the separate adsorption energies. Z is the sum of the four weights; occa = x ∂ln Z/∂x and occc = y ∂ln Z/∂y are the occupations of the formaldehyde and copper sites.

Separate solutions predict the bath's rate and potential: l is ln(observed rate/predicted rate), v the observed minus the predicted potential. With Tafel slopes p (oxidation) and q (reduction), potentials per factor e in current, coupling multiplies the partial currents by Gas = exp(l − v/p) and Gcs = exp(l + v/q).
-/

open Real

namespace CouplingOfTheTwoHalfReactions

/-- The occupation of the formaldehyde site, x ∂ln Z/∂x, equals the summed weights of the two configurations that hold the formaldehyde species, divided by Z. -/
theorem formaldehyde_occupation_from_log_derivative (x y w Z occa : ℝ) (hx : 0 < x) (hy : 0 < y) (hw : 0 < w)
    (eZ : Z = 1 + x + y + w * x * y)
    (eocca : occa = x * deriv (fun x ↦ log (1 + x + y + w * x * y)) x) :
    occa = (x + w * x * y) / Z := by
  subst eocca eZ
  have hder : HasDerivAt (fun x ↦ log (1 + x + y + w * x * y)) _ x :=
    ((((hasDerivAt_id' _).const_add 1).add_const y).fun_add (((hasDerivAt_id' _).const_mul w).mul_const y)).log (by positivity)
  rw [hder.deriv]
  ring

/-- The occupation of the copper site, y ∂ln Z/∂y, equals the summed weights of the two configurations that hold the copper complex, divided by Z. -/
theorem copper_occupation_from_log_derivative (x y w Z occc : ℝ) (hx : 0 < x) (hy : 0 < y) (hw : 0 < w)
    (eZ : Z = 1 + x + y + w * x * y)
    (eoccc : occc = y * deriv (fun y ↦ log (1 + x + y + w * x * y)) y) :
    occc = (y + w * x * y) / Z := by
  subst eoccc eZ
  have hder : HasDerivAt (fun y ↦ log (1 + x + y + w * x * y)) _ y :=
    (((hasDerivAt_id' _).const_add (1 + x)).fun_add ((hasDerivAt_id' _).const_mul (w * x))).log (by positivity)
  rw [hder.deriv]
  ring

/-- The occupation of the formaldehyde site, divided by its value without the copper complex (y = 0), is (1 + w·y)(1 + x)/Z. -/
theorem formaldehyde_occupation_ratio (x y w Z occa : ℝ) (hx : 0 < x) (hy : 0 < y) (hw : 0 < w)
    (hne : x * deriv (fun x ↦ log (1 + x + 0 + w * x * 0)) x ≠ 0)
    (eZ : Z = 1 + x + y + w * x * y)
    (eocca : occa = x * deriv (fun x ↦ log (1 + x + y + w * x * y)) x) :
    occa / (x * deriv (fun x ↦ log (1 + x + 0 + w * x * 0)) x) = (1 + w * y) * (1 + x) / Z := by
  subst eocca eZ
  have hder1 : HasDerivAt (fun x ↦ log (1 + x + y + w * x * y)) _ x :=
    ((((hasDerivAt_id' _).const_add 1).add_const y).fun_add (((hasDerivAt_id' _).const_mul w).mul_const y)).log (by positivity)
  have hder2 : HasDerivAt (fun x ↦ log (1 + x + 0 + w * x * 0)) _ x :=
    ((((hasDerivAt_id' _).const_add 1).add_const 0).fun_add (((hasDerivAt_id' _).const_mul w).mul_const 0)).log (by positivity)
  rw [hder1.deriv, hder2.deriv]
  field_simp
  ring

/-- The occupation of the copper site, divided by its value without the formaldehyde species (x = 0), is (1 + w·x)(1 + y)/Z. -/
theorem copper_occupation_ratio (x y w Z occc : ℝ) (hx : 0 < x) (hy : 0 < y) (hw : 0 < w)
    (hne : y * deriv (fun y ↦ log (1 + 0 + y + w * 0 * y)) y ≠ 0)
    (eZ : Z = 1 + x + y + w * x * y)
    (eoccc : occc = y * deriv (fun y ↦ log (1 + x + y + w * x * y)) y) :
    occc / (y * deriv (fun y ↦ log (1 + 0 + y + w * 0 * y)) y) = (1 + w * x) * (1 + y) / Z := by
  subst eoccc eZ
  have hder1 : HasDerivAt (fun y ↦ log (1 + x + y + w * x * y)) _ y :=
    (((hasDerivAt_id' _).const_add (1 + x)).fun_add ((hasDerivAt_id' _).const_mul (w * x))).log (by positivity)
  have hder2 : HasDerivAt (fun y ↦ log (1 + 0 + y + w * 0 * y)) _ y :=
    (((hasDerivAt_id' _).const_add (1 + 0)).fun_add ((hasDerivAt_id' _).const_mul (w * 0))).log (by positivity)
  rw [hder1.deriv, hder2.deriv]
  field_simp
  ring

/-- The ratio of the formaldehyde site's occupation to its value without the copper complex differs from 1 by (w − 1)·y/Z. -/
theorem formaldehyde_occupation_ratio_sub_one (x y w Z occa : ℝ) (hx : 0 < x) (hy : 0 < y) (hw : 0 < w)
    (hne : x * deriv (fun x ↦ log (1 + x + 0 + w * x * 0)) x ≠ 0)
    (eZ : Z = 1 + x + y + w * x * y)
    (eocca : occa = x * deriv (fun x ↦ log (1 + x + y + w * x * y)) x) :
    occa / (x * deriv (fun x ↦ log (1 + x + 0 + w * x * 0)) x) - 1 = (w - 1) * y / Z := by
  subst eocca eZ
  have hder1 : HasDerivAt (fun x ↦ log (1 + x + y + w * x * y)) _ x :=
    ((((hasDerivAt_id' _).const_add 1).add_const y).fun_add (((hasDerivAt_id' _).const_mul w).mul_const y)).log (by positivity)
  have hder2 : HasDerivAt (fun x ↦ log (1 + x + 0 + w * x * 0)) _ x :=
    ((((hasDerivAt_id' _).const_add 1).add_const 0).fun_add (((hasDerivAt_id' _).const_mul w).mul_const 0)).log (by positivity)
  rw [hder1.deriv, hder2.deriv]
  field_simp
  ring

/-- The ratio of the copper site's occupation to its value without the formaldehyde species differs from 1 by (w − 1)·x/Z. -/
theorem copper_occupation_ratio_sub_one (x y w Z occc : ℝ) (hx : 0 < x) (hy : 0 < y) (hw : 0 < w)
    (hne : y * deriv (fun y ↦ log (1 + 0 + y + w * 0 * y)) y ≠ 0)
    (eZ : Z = 1 + x + y + w * x * y)
    (eoccc : occc = y * deriv (fun y ↦ log (1 + x + y + w * x * y)) y) :
    occc / (y * deriv (fun y ↦ log (1 + 0 + y + w * 0 * y)) y) - 1 = (w - 1) * x / Z := by
  subst eoccc eZ
  have hder1 : HasDerivAt (fun y ↦ log (1 + x + y + w * x * y)) _ y :=
    (((hasDerivAt_id' _).const_add (1 + x)).fun_add ((hasDerivAt_id' _).const_mul (w * x))).log (by positivity)
  have hder2 : HasDerivAt (fun y ↦ log (1 + 0 + y + w * 0 * y)) _ y :=
    (((hasDerivAt_id' _).const_add (1 + 0)).fun_add ((hasDerivAt_id' _).const_mul (w * 0))).log (by positivity)
  rw [hder1.deriv, hder2.deriv]
  field_simp
  ring

/-- At fixed potential shift v and fixed Tafel slopes, the derivative of ln|(Gcs − 1)/(Gas − 1)| with respect to the logarithmic rate ratio l is Gcs/(Gcs − 1) − Gas/(Gas − 1). -/
theorem log_excess_ratio_deriv_log_rate_ratio (p q l v Gas Gcs : ℝ) (hp : 0 < p) (hq : 0 < q) (hl : 0 < l) (hv : 0 < v)
    (hne : Gcs - 1 ≠ 0) (hne1 : Gas - 1 ≠ 0) (eGas : Gas = exp (l - v / p))
    (eGcs : Gcs = exp (l + v / q)) :
    deriv (fun l ↦ log (exp (l + v / q) - 1) - log (exp (l - v / p) - 1)) l = Gcs / (Gcs - 1) - Gas / (Gas - 1) := by
  subst eGcs eGas
  have hder : HasDerivAt (fun l ↦ log (exp (l + v / q) - 1) - log (exp (l - v / p) - 1)) _ l :=
    ((((hasDerivAt_id' _).add_const (v / q)).exp.sub_const 1).log (by positivity)).fun_sub ((((hasDerivAt_id' _).sub_const (v / p)).exp.sub_const 1).log (by positivity))
  rw [hder.deriv]
  ring

end CouplingOfTheTwoHalfReactions
